import Mathlib

/-!
# Thomas–Fermi screening in a thin metal film between an oxide and a second metal

A film of metal 1 (0 < x < t) lies between an oxide and thick metal 2. The premises are linear Thomas–Fermi screening, zero oxide field, no interface sheet charges and no dipole between the metals. L1, L2 are the screening lengths, e1, e2 the background permittivities, and q the elementary charge. P1 is the effective work function of thick metal 1, and P1 + dP that of metal 2; rs = e1·L2/(e2·L1) and s = t/L1.

In the film, u(x) = P1 + dP·cosh(x/L1)/(cosh s + rs·sinh s) is an electron's electrostatic energy, offset so that u(0) is the stack's effective work function. The displacement is (e1/q)·du/dx.

For energy minimization, the film's displacement is written as a straight line plus a series in sin(nπx/t). Here cn is the line's n-th sine coefficient, and bstar is a value of the series' n-th coefficient.
-/

open Real

namespace ThomasFermiScreeningInAThin

/-- For the profile u, the displacement (e1/q)·du/dx at x = t, which is the film's charge per unit area, equals dP/(q·[(L1/e1)·coth(t/L1) + L2/e2]). -/
theorem film_charge_per_area (t L1 L2 e1 e2 q dP P1 : ℝ) (ht : 0 < t) (hL1 : 0 < L1) (hL2 : 0 < L2) (he1 : 0 < e1)
    (he2 : 0 < e2) (hq : 0 < q) :
    e1 * deriv (fun x ↦ P1 + dP / (cosh (t / L1) + e1 * L2 / (e2 * L1) * sinh (t / L1)) * cosh (x / L1)) t / q = dP / (q * (L1 / e1 * cosh (t / L1) / sinh (t / L1) + L2 / e2)) := by
  have hder : HasDerivAt (fun x ↦ P1 + dP / (cosh (t / L1) + e1 * L2 / (e2 * L1) * sinh (t / L1)) * cosh (x / L1)) _ t :=
    (((hasDerivAt_id' _).div_const L1).cosh.const_mul (dP / (cosh (t / L1) + e1 * L2 / (e2 * L1) * sinh (t / L1)))).const_add P1
  rw [hder.deriv]
  field_simp

/-- At bstar = −cn·s²/(s² + n²π²), the term (cn + bstar)² + (nπ/s)²·bstar², to which the n-th sine mode's share of the film energy is proportional, equals cn²·n²π²/(s² + n²π²). -/
theorem sine_mode_energy_term_at_bstar (s cn n bstar : ℝ) (hs : 0 < s) (hn : 0 < n)
    (ebstar : bstar = (-cn) * s ^ 2 / (s ^ 2 + n ^ 2 * π ^ 2)) :
    (cn + bstar) ^ 2 + (n * π / s) ^ 2 * bstar ^ 2 = cn ^ 2 * n ^ 2 * π ^ 2 / (s ^ 2 + n ^ 2 * π ^ 2) := by
  subst ebstar
  field_simp
  ring

/-- At the contact between the metals, x = t, the film profile u exceeds its neutral bulk value P1 by the signed amount dP/(1 + rs·tanh(t/L1)). -/
theorem film_potential_offset_at_metal_contact (t L1 L2 e1 e2 dP P1 rs : ℝ) (ht : 0 < t) (hL1 : 0 < L1) (hL2 : 0 < L2) (he1 : 0 < e1)
    (he2 : 0 < e2) (ers : rs = e1 * L2 / (e2 * L1)) :
    P1 + dP / (cosh (t / L1) + e1 * L2 / (e2 * L1) * sinh (t / L1)) * cosh (t / L1) - P1 = dP / (1 + rs * tanh (t / L1)) := by
  subst ers
  simp only [Real.sinh_eq, Real.cosh_eq, Real.tanh_eq_sinh_div_cosh]
  field_simp
  ring

end ThomasFermiScreeningInAThin
